import Mathlib

/-!
# Effective diffusivity of gold in silicon with kick-out and dissociative transport

Gold in silicon becomes substitutional by the kick-out (Auᵢ⇌Auₛ+I) and dissociative (Auᵢ+V⇌Auₛ) reactions; self-interstitials I and vacancies V recombine. All species are dilute and in local equilibrium. Interstitial gold Auᵢ is uniform and fixed; substitutional gold Auₛ is immobile and far outnumbers I and V.

xC is the Auₛ concentration, xS its solubility, and xu = xC/xS. CIx, CVx are the thermal concentrations of I and V, and DIx, DVx their constant diffusivities; xA = DIx·CIx, xB = DVx·CVx. Mass action gives the local concentrations C_I = CIx/xu and C_V = CVx·xu. The effective diffusivity of Auₛ is D_eff = (xB + xA/xu²)/xS, with kick-out share f = 1/(1 + xu²·xB/xA).

qI, qV, qS are the Arrhenius energies of xA, xB, xS. Changing the temperature from T to T′ multiplies a quantity with energy q by exp(q·xb), where xb = (1/T − 1/T′)/k_B.
-/

open Real

namespace EffectiveDiffusivityOfGoldInSilicon

/-- The derivative of xC + C_V − C_I, the combination conserved by the reactions, with respect to the substitutional gold concentration xC is 1 + (C_V + C_I)/xC. -/
theorem conserved_concentration_derivative (xS xC CIx CVx : ℝ) (hxS : 0 < xS) (hxC : 0 < xC) (hCIx : 0 < CIx) (hCVx : 0 < CVx) :
    deriv (fun xC ↦ xC + CVx * xC / xS - CIx * xS / xC) xC = 1 + (CVx * xC / xS + CIx * xS / xC) / xC := by
  have hder : HasDerivAt (fun xC ↦ xC + CVx * xC / xS - CIx * xS / xC) _ xC :=
    ((hasDerivAt_id' _).fun_add (((hasDerivAt_id' _).const_mul CVx).div_const xS)).fun_sub ((hasDerivAt_const _ (CIx * xS)).fun_div (hasDerivAt_id' _) (by positivity))
  rw [hder.deriv]
  field_simp
  ring

/-- The derivative of DVx·C_V − DIx·C_I with respect to the substitutional gold concentration xC is the effective diffusivity (DVx·CVx + DIx·CIx·(xS/xC)²)/xS. -/
theorem defect_flux_potential_derivative_eq_effective_diffusivity (xS xC DIx DVx CIx CVx : ℝ) (hxS : 0 < xS) (hxC : 0 < xC) (hDIx : 0 < DIx)
    (hDVx : 0 < DVx) (hCIx : 0 < CIx) (hCVx : 0 < CVx) :
    deriv (fun xC ↦ DVx * CVx * xC / xS - DIx * CIx * xS / xC) xC = (DVx * CVx + DIx * CIx * (xS / xC) ^ 2) / xS := by
  have hder : HasDerivAt (fun xC ↦ DVx * CVx * xC / xS - DIx * CIx * xS / xC) _ xC :=
    (((hasDerivAt_id' _).const_mul (DVx * CVx)).div_const xS).fun_sub ((hasDerivAt_const _ (DIx * CIx * xS)).fun_div (hasDerivAt_id' _) (by positivity))
  rw [hder.deriv]
  field_simp
  ring

/-- At fixed xB, xS and xu, the logarithmic sensitivity ∂ln D_eff/∂ln xA to the self-interstitial product xA equals the kick-out share f. -/
theorem diffusivity_sensitivity_to_interstitial_transport (xA xB xS xu : ℝ) (hxA : 0 < xA) (hxB : 0 < xB) (hxS : 0 < xS) (hxu : 0 < xu) :
    xA * deriv (fun xA ↦ log ((xB + xA / xu ^ 2) / xS)) xA = 1 / (1 + xu ^ 2 * xB / xA) := by
  have hder : HasDerivAt (fun xA ↦ log ((xB + xA / xu ^ 2) / xS)) _ xA :=
    ((((hasDerivAt_id' _).div_const (xu ^ 2)).const_add xB).div_const xS).log (by positivity)
  rw [hder.deriv]
  field_simp
  ring

/-- At fixed xA, xS and xu, the logarithmic sensitivity ∂ln D_eff/∂ln xB to the vacancy product xB equals the dissociative share 1 − f. -/
theorem diffusivity_sensitivity_to_vacancy_transport (xA xB xS xu : ℝ) (hxA : 0 < xA) (hxB : 0 < xB) (hxS : 0 < xS) (hxu : 0 < xu) :
    xB * deriv (fun xB ↦ log ((xB + xA / xu ^ 2) / xS)) xB = 1 - 1 / (1 + xu ^ 2 * xB / xA) := by
  have hder : HasDerivAt (fun xB ↦ log ((xB + xA / xu ^ 2) / xS)) _ xB :=
    (((hasDerivAt_id' _).add_const (xA / xu ^ 2)).div_const xS).log (by positivity)
  rw [hder.deriv]
  field_simp
  ring

/-- At fixed xA, xB and relative gold level xu, the logarithmic sensitivity ∂ln D_eff/∂ln xS to the solubility equals −1. -/
theorem diffusivity_sensitivity_to_solubility_at_fixed_level (xA xB xS xu : ℝ) (hxA : 0 < xA) (hxB : 0 < xB) (hxS : 0 < xS) (hxu : 0 < xu) :
    xS * deriv (fun xS ↦ log ((xB + xA / xu ^ 2) / xS)) xS = -1 := by
  have hder : HasDerivAt (fun xS ↦ log ((xB + xA / xu ^ 2) / xS)) _ xS :=
    ((hasDerivAt_const _ (xB + xA / xu ^ 2)).fun_div (hasDerivAt_id' _) (by positivity)).log (by positivity)
  rw [hder.deriv]
  field_simp
  ring

/-- At fixed xA, xB and xS, the logarithmic sensitivity ∂ln D_eff/∂ln xu to the relative gold level equals −2f. -/
theorem diffusivity_sensitivity_to_gold_level (xA xB xS xu : ℝ) (hxA : 0 < xA) (hxB : 0 < xB) (hxS : 0 < xS) (hxu : 0 < xu) :
    xu * deriv (fun xu ↦ log ((xB + xA / xu ^ 2) / xS)) xu = (-2) / (1 + xu ^ 2 * xB / xA) := by
  have hder : HasDerivAt (fun xu ↦ log ((xB + xA / xu ^ 2) / xS)) _ xu :=
    ((((hasDerivAt_const _ xA).fun_div ((hasDerivAt_id' _).fun_pow 2) (by positivity)).const_add xB).div_const xS).log (by positivity)
  rw [hder.deriv]
  field_simp
  ring

/-- At saturation (xu = 1), the apparent activation energy, the derivative of ln D_eff with respect to xb at xb = 0, is the mean of qI and qV with weights xA/(xA + xB) and xB/(xA + xB), minus qS. Here xA, xB and xS are the values at the reference temperature T. -/
theorem apparent_activation_energy_at_saturation (xA xB xS qI qV qS : ℝ) (hxA : 0 < xA) (hxB : 0 < xB) (hxS : 0 < xS) (hqI : 0 < qI)
    (hqV : 0 < qV) (hqS : 0 < qS) :
    deriv (fun xb ↦ log ((xA * exp (qI * xb) + xB * exp (qV * xb)) / (xS * exp (qS * xb)))) 0 = xA / (xA + xB) * qI + xB / (xA + xB) * qV - qS := by
  have hder : HasDerivAt (fun xb ↦ log ((xA * exp (qI * xb) + xB * exp (qV * xb)) / (xS * exp (qS * xb)))) _ 0 :=
    (((((hasDerivAt_id' _).const_mul qI).exp.const_mul xA).fun_add (((hasDerivAt_id' _).const_mul qV).exp.const_mul xB)).fun_div (((hasDerivAt_id' _).const_mul qS).exp.const_mul xS) (by positivity)).log (by positivity)
  rw [hder.deriv]
  field_simp
  ring

/-- The derivative of −DIx·C_I = −xA·xS/xC with respect to the substitutional gold concentration xC is xA/(xS·(xC/xS)²), the effective diffusivity for kick-out alone. -/
theorem kick_out_only_effective_diffusivity (xA xS xC : ℝ) (hxA : 0 < xA) (hxS : 0 < xS) (hxC : 0 < xC) :
    deriv (fun xC ↦ (-xA) * xS / xC) xC = xA / (xS * (xC / xS) ^ 2) := by
  have hder : HasDerivAt (fun xC ↦ (-xA) * xS / xC) _ xC :=
    (hasDerivAt_const _ ((-xA) * xS)).fun_div (hasDerivAt_id' _) (by positivity)
  rw [hder.deriv]
  field_simp
  ring

end EffectiveDiffusivityOfGoldInSilicon
